import Mathlib

/-!
# Coagulation and wall loss of particles in a closed exhaust section

Ammonium chloride particles are suspended in a closed exhaust section, with uniform number density N, initially N₀. They stick to the walls at the rate βN per unit volume and merge in pairs, with KN²/2 merging events per unit volume and time. Each event turns two particles into one. K and β are constant and the same for all particle sizes, and there are no other gains or losses.

The symbol s = βt is the scaled time, and x = KN₀/(2β) is the initial ratio of number loss by merging to number loss at the walls. Three densities are divided by N₀: ntrue is that of all particles when both processes act together, nsing is that of particles that have never merged, and nwrong is the product of the surviving fractions for wall loss alone, exp(−s), and merging alone, 1/(1 + x·s).
-/

open Real

namespace CoagulationAndWallLossOfParticles

/-- The product nwrong of the two separate surviving fractions changes with scaled time s at the rate −nwrong − x·nwrong/(1 + x·s). -/
theorem deriv_product_of_survival_fractions (x s nwrong : ℝ) (hx : 0 < x) (hs : 0 < s) (enwrong : nwrong = exp (-s) / (1 + x * s)) :
    deriv (fun s ↦ exp (-s) / (1 + x * s)) s = (-nwrong) - x * nwrong / (1 + x * s) := by
  subst enwrong
  have hder : HasDerivAt (fun s ↦ exp (-s) / (1 + x * s)) _ s :=
    (hasDerivAt_id' _).fun_neg.exp.fun_div (((hasDerivAt_id' _).const_mul x).const_add 1) (by positivity)
  rw [hder.deriv]
  field_simp

/-- The surviving fraction for merging alone, 1/(1 + x·s), equals 1 − x·s plus the remainder x²s²/(1 + x·s). -/
theorem merging_survival_fraction_eq_linear_add_remainder (x s : ℝ) (hx : 0 < x) (hs : 0 < s) :
    1 / (1 + x * s) = 1 - x * s + x ^ 2 * s ^ 2 / (1 + x * s) := by
  field_simp
  ring

/-- The density ntrue = exp(−s)/(1 + x(1 − exp(−s))) satisfies the number balance with wall loss and merging together: its derivative with respect to s is −ntrue − x·ntrue². -/
theorem joint_density_satisfies_number_balance (x s ntrue : ℝ) (hx : 0 < x) (hs : 0 < s) (hne : 1 + x * (1 - exp (-s)) ≠ 0)
    (entrue : ntrue = exp (-s) / (1 + x * (1 - exp (-s)))) :
    deriv (fun s ↦ exp (-s) / (1 + x * (1 - exp (-s)))) s = (-ntrue) - x * ntrue ^ 2 := by
  subst entrue
  have hder : HasDerivAt (fun s ↦ exp (-s) / (1 + x * (1 - exp (-s)))) _ s :=
    (hasDerivAt_id' _).fun_neg.exp.fun_div ((((hasDerivAt_id' _).fun_neg.exp.const_sub 1).const_mul x).const_add 1) hne
  rw [hder.deriv]
  field_simp

/-- The density of never-merged particles, nsing = exp(−s)/(1 + x(1 − exp(−s)))², satisfies its balance of wall loss and merging with any partner: its derivative with respect to s is −nsing − 2x·ntrue·nsing. -/
theorem unmerged_density_satisfies_balance (x s nsing ntrue : ℝ) (hx : 0 < x) (hs : 0 < s) (hne : (1 + x * (1 - exp (-s))) ^ 2 ≠ 0)
    (hne1 : 1 + x * (1 - exp (-s)) ≠ 0)
    (ensing : nsing = exp (-s) / (1 + x * (1 - exp (-s))) ^ 2)
    (entrue : ntrue = exp (-s) / (1 + x * (1 - exp (-s)))) :
    deriv (fun s ↦ exp (-s) / (1 + x * (1 - exp (-s))) ^ 2) s = (-nsing) - 2 * x * ntrue * nsing := by
  subst entrue ensing
  have hder : HasDerivAt (fun s ↦ exp (-s) / (1 + x * (1 - exp (-s))) ^ 2) _ s :=
    (hasDerivAt_id' _).fun_neg.exp.fun_div (((((hasDerivAt_id' _).fun_neg.exp.const_sub 1).const_mul x).const_add 1).fun_pow 2) hne
  rw [hder.deriv]
  field_simp
  ring

end CoagulationAndWallLossOfParticles
